import Mathlib

/-!
# Floating body of an SOI nMOSFET: charging and sensitivity to currents

The p-type body of a partially depleted SOI nMOSFET has no contact. Source and drain junctions follow the same diode law, with saturation current I₀ and ideality factor m. Impact ionisation supplies a constant hole current I_ii, the body capacitance C_B is constant, and the terminal voltages are fixed. V_BS and V_DS are the body and drain potentials relative to the source, and v_t = k_BT/q.

The symbols are dd = V_DS/(m·v_t), rr = I_ii/I₀ and tt = I₀·t/(C_B·m·v_t), where t is the time. With u = V_BS/(m·v_t) and y = e^(−u), yi is the initial value of y, yst its static value and ysol its value at tt. The factor kk multiplies either I_ii or I₀. In the static state e^u = (2 + rr)/(1 + e^(−dd)).
-/

open Real

namespace FloatingBodyOfAnSoiNmosfet

/-- The body potential u = −ln y, with y − yst decaying exponentially from yi − yst, satisfies the charging equation du/dtt = rr + 2 − (1 + e^(−dd))·e^u. -/
theorem relaxing_body_potential_satisfies_charging_equation (dd rr tt yi yst ysol : ℝ) (hdd : 0 < dd) (hrr : 0 < rr) (htt : 0 < tt) (hyi : 0 < yi)
    (hne : ysol ≠ 0) (eyst : yst = (1 + exp (-dd)) / (2 + rr))
    (eysol : ysol = yst + (yi - yst) * exp ((-(rr + 2)) * tt)) :
    deriv (fun tt ↦ -log ((1 + exp (-dd)) / (2 + rr) + (yi - (1 + exp (-dd)) / (2 + rr)) * exp ((-(rr + 2)) * tt))) tt = rr + 2 - (1 + exp (-dd)) / ysol := by
  subst eysol eyst
  have hder : HasDerivAt (fun tt ↦ -log ((1 + exp (-dd)) / (2 + rr) + (yi - (1 + exp (-dd)) / (2 + rr)) * exp ((-(rr + 2)) * tt))) _ tt :=
    (((((hasDerivAt_id' _).const_mul (-(rr + 2))).exp.const_mul (yi - (1 + exp (-dd)) / (2 + rr))).const_add ((1 + exp (-dd)) / (2 + rr))).log (by positivity)).fun_neg
  rw [hder.deriv]
  grind

/-- Multiplying the impact current by kk changes the numerator of the static e^u from 2 + rr to 2 + kk·rr. Then kk times the old numerator minus the new one is 2(kk − 1). -/
theorem numerator_difference_for_scaled_impact_current (rr kk : ℝ) (hrr : 0 < rr) (hkk : 0 < kk) :
    kk * (2 + rr) - (2 + kk * rr) = 2 * (kk - 1) := by
  ring

/-- When I₀ is multiplied by kk at fixed I_ii and V_DS, the ratio of the old static e^u to the new one, (2 + rr)/(2 + rr/kk), equals kk(2 + rr)/(2kk + rr). -/
theorem static_exp_ratio_for_scaled_saturation_current (rr kk : ℝ) (hrr : 0 < rr) (hkk : 0 < kk) :
    (2 + rr) / (2 + rr / kk) = kk * (2 + rr) / (2 * kk + rr) := by
  field_simp

end FloatingBodyOfAnSoiNmosfet
